import Mathlib

/-!
# Field's throwing-power index in the Haring–Blum cell

A Haring–Blum cell divides one current between two equal, connected plane cathodes at distances L₁ < L₂ from an equipotential anode. The electrolyte is ohmic with conductivity ks. Both cathodes obey η = η₀+rs·j (overpotential η, current density j, polarization resistance rs). Lk is either anode–cathode distance, and x is the distance from the anode. The electrolyte potential, measured from its value at a cathode with η = η₀, is u(x) = Us·(1−x/(Lk+ks·rs)), with driving voltage Us.

Ps = L₂/L₁ = 1+d is the distance ratio and W = ks·rs/L₁ the Wagner number. The near-to-far current ratio MW = (Ps+W)/(1+W) is taken as given; qW = (MW−1)/(Ps−1) is the reduced ratio. For a near-to-far deposited mass ratio m, Field's index in per cent is 100·(Ps−m)/(Ps+m−2). It is TW for equal current efficiencies (m = MW) and Trho for a near-to-far efficiency ratio rho (m = rho·MW).
-/

open Real

namespace FieldSThrowingPowerIndexIn

/-- At the anode, x = 0, the linear potential profile u equals the driving voltage Us. -/
theorem potential_at_anode_eq_driving_voltage (Lk ks rs Us : ℝ) (hLk : 0 < Lk) (hks : 0 < ks) (hrs : 0 < rs) (hUs : 0 < Us) :
    Us * (1 - 0 / (Lk + ks * rs)) = Us := by
  ring

/-- At the cathode, x = Lk, the linear potential profile satisfies the polarization condition u = −ks·rs·du/dx. -/
theorem potential_satisfies_cathode_condition (Lk ks rs Us : ℝ) (hLk : 0 < Lk) (hks : 0 < ks) (hrs : 0 < rs) (hUs : 0 < Us) :
    Us * (1 - Lk / (Lk + ks * rs)) = (-ks) * rs * deriv (fun x ↦ Us * (1 - x / (Lk + ks * rs))) Lk := by
  have hder : HasDerivAt (fun x ↦ Us * (1 - x / (Lk + ks * rs))) _ Lk :=
    (((hasDerivAt_id' _).div_const (Lk + ks * rs)).const_sub 1).const_mul Us
  rw [hder.deriv]
  field_simp
  ring

/-- The ohmic current density −ks·du/dx of the linear potential profile equals ks·Us/(Lk + ks·rs), independent of the position x. -/
theorem current_density_of_linear_potential (x Lk ks rs Us : ℝ) (hx : 0 < x) (hLk : 0 < Lk) (hks : 0 < ks) (hrs : 0 < rs)
    (hUs : 0 < Us) :
    (-ks) * deriv (fun x ↦ Us * (1 - x / (Lk + ks * rs))) x = ks * Us / (Lk + ks * rs) := by
  have hder : HasDerivAt (fun x ↦ Us * (1 - x / (Lk + ks * rs))) _ x :=
    (((hasDerivAt_id' _).div_const (Lk + ks * rs)).const_sub 1).const_mul Us
  rw [hder.deriv]
  ring

/-- At Wagner number 2 and equal current efficiencies, Field's index is 50 for every distance ratio 1 + d above 1. -/
theorem field_index_eq_fifty_at_wagner_two (d : ℝ) (hd : 0 < d) (hne : 1 + d + (1 + d + 2) / (1 + 2) - 2 ≠ 0) :
    100 * (1 + d - (1 + d + 2) / (1 + 2)) / (1 + d + (1 + d + 2) / (1 + 2) - 2) = 50 := by
  grind

/-- For any distance ratio above 1, the Wagner number is recovered from Field's index as W = 2·TW/(100 − TW). -/
theorem wagner_number_from_field_index (W d Ps MW TW : ℝ) (hW : 0 < W) (hd : 0 < d) (hne : Ps + MW - 2 ≠ 0)
    (hne1 : 100 - TW ≠ 0) (ePs : Ps = 1 + d) (eMW : MW = (Ps + W) / (1 + W))
    (eTW : TW = 100 * (Ps - MW) / (Ps + MW - 2)) :
    2 * TW / (100 - TW) = W := by
  subst eTW eMW ePs
  grind

/-- The reduced ratio qW equals 1/(1 + W) for every distance ratio above 1. -/
theorem reduced_ratio_eq_inv_one_add_wagner (W d Ps MW qW : ℝ) (hW : 0 < W) (hd : 0 < d) (hne : Ps - 1 ≠ 0) (ePs : Ps = 1 + d)
    (eMW : MW = (Ps + W) / (1 + W)) (eqW : qW = (MW - 1) / (Ps - 1)) :
    qW = 1 / (1 + W) := by
  subst eqW eMW ePs
  field_simp
  ring

/-- Field's index depends on the reduced ratio alone: TW = 100·(1 − qW)/(1 + qW). -/
theorem field_index_in_terms_of_reduced_ratio (W d Ps MW TW qW : ℝ) (hW : 0 < W) (hd : 0 < d) (hne : Ps + MW - 2 ≠ 0)
    (hne1 : Ps - 1 ≠ 0) (hne2 : 1 + qW ≠ 0) (ePs : Ps = 1 + d)
    (eMW : MW = (Ps + W) / (1 + W)) (eTW : TW = 100 * (Ps - MW) / (Ps + MW - 2))
    (eqW : qW = (MW - 1) / (Ps - 1)) :
    TW = 100 * (1 - qW) / (1 + qW) := by
  subst eqW eTW eMW ePs
  field_simp
  ring

/-- The percentage by which the current ratio falls below the distance ratio, 100·(Ps − MW)/Ps, equals 100·(1 − 1/Ps)·W/(1 + W). -/
theorem relative_reduction_of_current_ratio (W d Ps MW : ℝ) (hW : 0 < W) (hd : 0 < d) (ePs : Ps = 1 + d)
    (eMW : MW = (Ps + W) / (1 + W)) :
    100 * (Ps - MW) / Ps = 100 * (1 - 1 / Ps) * W / (1 + W) := by
  subst eMW ePs
  field_simp
  ring

/-- For the mass ratio rho·MW, Field's index equals 100·(Ps·(1 + W) − rho·(Ps + W))/((Ps − 2)·(1 + W) + rho·(Ps + W)), provided the denominators are not zero. -/
theorem field_index_with_efficiency_ratio (W d rho Ps MW Trho : ℝ) (hW : 0 < W) (hd : 0 < d) (hrho : 0 < rho)
    (hne : (Ps - 2) * (1 + W) + rho * (Ps + W) ≠ 0) (hne1 : Ps + rho * MW - 2 ≠ 0)
    (ePs : Ps = 1 + d) (eMW : MW = (Ps + W) / (1 + W))
    (eTrho : Trho = 100 * (Ps * (1 + W) - rho * (Ps + W)) / ((Ps - 2) * (1 + W) + rho * (Ps + W))) :
    100 * (Ps - rho * MW) / (Ps + rho * MW - 2) = Trho := by
  subst eTrho eMW ePs
  field_simp
  ring

/-- At distance ratio 1, the expression for Field's index with efficiency ratio rho equals −100, provided its denominator is not zero, that is, rho ≠ 1. -/
theorem unequal_efficiency_index_at_equal_distances (W rho : ℝ) (hW : 0 < W) (hrho : 0 < rho)
    (hne : (1 + 0 - 2) * (1 + W) + rho * (1 + 0 + W) ≠ 0) :
    100 * ((1 + 0) * (1 + W) - rho * (1 + 0 + W)) / ((1 + 0 - 2) * (1 + W) + rho * (1 + 0 + W)) = -100 := by
  grind

end FieldSThrowingPowerIndexIn
